import Mathlib

/-!
# Sensitivity of the required inverse photon number to the measured squared errors

A lossy optical mesh multiplies a vector of coherent-state amplitudes by a matrix, and homodyne detection reads the outputs. The input amplitudes share a common random fluctuation from shot to shot. The squared relative rms error of an output is then a linear function of 1/n, where n is the mean total number of signal photons entering the mesh per shot. Two runs, labelled 1 and 3, fix this line: a1 and a3 are their values of 1/n, and b1 and b3 are their measured squared relative errors. The target squared relative error is bt. The line gives the inverse photon number required for the target as a3 + (a1 − a3)(bt − b3)/(b1 − b3).
-/

open Real

namespace SensitivityOfTheRequiredInversePhoton

/-- The derivative of the required inverse photon number with respect to b1, the squared relative error measured in run 1, is −(a1 − a3)(bt − b3)/(b1 − b3)², with the other quantities held fixed. -/
theorem deriv_required_inverse_photon_number_wrt_squared_error_run1 (a1 a3 b1 b3 bt : ℝ) (ha1 : 0 < a1) (ha3 : 0 < a3) (hb1 : 0 < b1) (hb3 : 0 < b3)
    (hbt : 0 < bt) (hne : b1 - b3 ≠ 0) (hne1 : (b1 - b3) ^ 2 ≠ 0) :
    deriv (fun b1 ↦ a3 + (a1 - a3) * (bt - b3) / (b1 - b3)) b1 = (-(a1 - a3)) * (bt - b3) / (b1 - b3) ^ 2 := by
  have hder : HasDerivAt (fun b1 ↦ a3 + (a1 - a3) * (bt - b3) / (b1 - b3)) _ b1 :=
    ((hasDerivAt_const _ ((a1 - a3) * (bt - b3))).fun_div ((hasDerivAt_id' _).sub_const b3) hne).const_add a3
  rw [hder.deriv]
  ring

/-- The derivative of the required inverse photon number with respect to b3, the squared relative error measured in run 3, is −(a1 − a3)(b1 − bt)/(b1 − b3)², with the other quantities held fixed. -/
theorem deriv_required_inverse_photon_number_wrt_squared_error_run3 (a1 a3 b1 b3 bt : ℝ) (ha1 : 0 < a1) (ha3 : 0 < a3) (hb1 : 0 < b1) (hb3 : 0 < b3)
    (hbt : 0 < bt) (hne : b1 - b3 ≠ 0) (hne1 : (b1 - b3) ^ 2 ≠ 0) :
    deriv (fun b3 ↦ a3 + (a1 - a3) * (bt - b3) / (b1 - b3)) b3 = (-(a1 - a3)) * (b1 - bt) / (b1 - b3) ^ 2 := by
  have hder : HasDerivAt (fun b3 ↦ a3 + (a1 - a3) * (bt - b3) / (b1 - b3)) _ b3 :=
    ((((hasDerivAt_id' _).const_sub bt).const_mul (a1 - a3)).fun_div ((hasDerivAt_id' _).const_sub b1) hne).const_add a3
  rw [hder.deriv]
  ring

end SensitivityOfTheRequiredInversePhoton
